import Mathlib

/-!
# Self-cooling of a liquefied-gas cylinder during vapour withdrawal

Saturated vapour leaves a rigid cylinder of liquefied gas in phase equilibrium; the stored vapour is neglected. Constants: latent heat Ls, liquid specific heat cs, mass flow qs. Without heat input the temperature drop is (Ls/cs)·xs, where xs = ln(initial/current heat capacity of liquid plus wall).

Ms is the remaining liquid mass, Ws or w the withdrawn mass, tt time. Cs is the wall's heat capacity, except in initial_slope_of_adiabatic_drop, where it is the initial total. Ct is the current total when the liquid initially contributes 40. thGs is the drop with heat entering through conductance Gs from surroundings at the initial temperature.

y is the temperature, psat the saturation pressure, Ta and pa their initial values, Rq the specific gas constant. The specific volumes vvs (vapour) and vs (liquid, constant) obey vvs − vs = Rq·y/psat.
-/

open Real

namespace SelfCoolingOfALiquefiedGas

/-- At constant flow and with initial heat capacity 40 + Cs, the time derivative of the adiabatic temperature drop is the evaporation load Ls·qs divided by the current heat capacity Ct = 40 + Cs − cs·qs·tt. -/
theorem adiabatic_cooling_rate (Ls cs Cs qs tt Ct : ℝ) (hLs : 0 < Ls) (hcs : 0 < cs) (hCs : 0 < Cs) (hqs : 0 < qs)
    (htt : 0 < tt) (hne : 40 + Cs - cs * qs * tt ≠ 0) (hne1 : Ct ≠ 0)
    (eCt : Ct = 40 + Cs - cs * qs * tt) :
    deriv (fun tt ↦ Ls / cs * log ((40 + Cs) / (40 + Cs - cs * qs * tt))) tt = Ls * qs / Ct := by
  subst eCt
  have hder : HasDerivAt (fun tt ↦ Ls / cs * log ((40 + Cs) / (40 + Cs - cs * qs * tt))) _ tt :=
    (((hasDerivAt_const _ (40 + Cs)).fun_div (((hasDerivAt_id' _).const_mul (cs * qs)).const_sub (40 + Cs)) hne).log (by positivity)).const_mul (Ls / cs)
  rw [hder.deriv]
  field_simp
  ring

/-- At zero withdrawn mass, the derivative of the adiabatic temperature drop with respect to the withdrawn mass is Ls/Cs. Here Cs is the initial heat capacity of liquid and wall together. -/
theorem initial_slope_of_adiabatic_drop (Ls cs Cs : ℝ) (hLs : 0 < Ls) (hcs : 0 < cs) (hCs : 0 < Cs) (hne : Cs - cs * 0 ≠ 0) :
    deriv (fun w ↦ Ls / cs * log (Cs / (Cs - cs * w))) 0 = Ls / Cs := by
  have hder : HasDerivAt (fun w ↦ Ls / cs * log (Cs / (Cs - cs * w))) _ 0 :=
    (((hasDerivAt_const _ Cs).fun_div (((hasDerivAt_id' _).const_mul cs).const_sub Cs) (by positivity)).log (by positivity)).const_mul (Ls / cs)
  rw [hder.deriv]
  field_simp
  ring

/-- At fixed remaining and withdrawn masses, the derivative of the adiabatic temperature drop with respect to the wall's heat capacity is −Ls·Ws divided by the product of the initial and current heat capacities of liquid plus wall. -/
theorem derivative_of_adiabatic_drop_in_wall_heat_capacity (Ls cs Cs Ms Ws : ℝ) (hLs : 0 < Ls) (hcs : 0 < cs) (hCs : 0 < Cs) (hMs : 0 < Ms)
    (hWs : 0 < Ws) :
    deriv (fun Cs ↦ Ls / cs * log (((Ms + Ws) * cs + Cs) / (Ms * cs + Cs))) Cs = (-Ls) * Ws / (((Ms + Ws) * cs + Cs) * (Ms * cs + Cs)) := by
  have hder : HasDerivAt (fun Cs ↦ Ls / cs * log (((Ms + Ws) * cs + Cs) / (Ms * cs + Cs))) _ Cs :=
    ((((hasDerivAt_id' _).const_add ((Ms + Ws) * cs)).fun_div ((hasDerivAt_id' _).const_add (Ms * cs)) (by positivity)).log (by positivity)).const_mul (Ls / cs)
  rw [hder.deriv]
  field_simp
  ring

/-- With the ideal-gas volume change vvs − vs = Rq·y/psat, the pressure psat = pa·exp(−(Ls/Rq)(1/y − 1/Ta)) satisfies the Clapeyron equation: its temperature derivative is Ls/(y·(vvs − vs)). -/
theorem saturation_pressure_satisfies_clapeyron (Ls y Rq vs Ta pa psat vvs : ℝ) (hLs : 0 < Ls) (hy : 0 < y) (hRq : 0 < Rq) (hvs : 0 < vs)
    (hTa : 0 < Ta) (hpa : 0 < pa) (hne : y * (vvs - vs) ≠ 0)
    (epsat : psat = pa * exp ((-(Ls / Rq)) * (1 / y - 1 / Ta)))
    (evvs : vvs = vs + Rq * y / psat) :
    deriv (fun y ↦ pa * exp ((-(Ls / Rq)) * (1 / y - 1 / Ta))) y = Ls / (y * (vvs - vs)) := by
  subst evvs epsat
  have hder : HasDerivAt (fun y ↦ pa * exp ((-(Ls / Rq)) * (1 / y - 1 / Ta))) _ y :=
    ((((hasDerivAt_const _ 1).fun_div (hasDerivAt_id' _) (by positivity)).sub_const (1 / Ta)).const_mul (-(Ls / Rq))).exp.const_mul pa
  rw [hder.deriv]
  field_simp
  ring

/-- At constant flow and with initial heat capacity 40 + Cs, the current heat capacity Ct times the time derivative of ln((40 + Cs)/Ct) equals cs·qs. -/
theorem rate_of_log_heat_capacity_ratio (cs Cs qs tt Ct : ℝ) (hcs : 0 < cs) (hCs : 0 < Cs) (hqs : 0 < qs) (htt : 0 < tt)
    (hne : 40 + Cs - cs * qs * tt ≠ 0) (eCt : Ct = 40 + Cs - cs * qs * tt) :
    Ct * deriv (fun tt ↦ log ((40 + Cs) / (40 + Cs - cs * qs * tt))) tt = cs * qs := by
  subst eCt
  have hder : HasDerivAt (fun tt ↦ log ((40 + Cs) / (40 + Cs - cs * qs * tt))) _ tt :=
    ((hasDerivAt_const _ (40 + Cs)).fun_div (((hasDerivAt_id' _).const_mul (cs * qs)).const_sub (40 + Cs)) hne).log (by positivity)
  rw [hder.deriv]
  field_simp
  ring

/-- The drop with heat input, thGs = (Ls·qs/Gs)(1 − exp(−Gs·xs/(cs·qs))), satisfies cs·qs·d(thGs)/d(xs) = Ls·qs − Gs·thGs, the evaporation load minus the heat inflow. -/
theorem heated_drop_satisfies_energy_balance (Ls cs qs Gs xs thGs : ℝ) (hLs : 0 < Ls) (hcs : 0 < cs) (hqs : 0 < qs) (hGs : 0 < Gs)
    (hxs : 0 < xs) (ethGs : thGs = Ls * qs / Gs * (1 - exp ((-Gs) * xs / (cs * qs)))) :
    cs * qs * deriv (fun xs ↦ Ls * qs / Gs * (1 - exp ((-Gs) * xs / (cs * qs)))) xs = Ls * qs - Gs * thGs := by
  subst ethGs
  have hder : HasDerivAt (fun xs ↦ Ls * qs / Gs * (1 - exp ((-Gs) * xs / (cs * qs)))) _ xs :=
    ((((hasDerivAt_id' _).const_mul (-Gs)).div_const (cs * qs)).exp.const_sub 1).const_mul (Ls * qs / Gs)
  rw [hder.deriv]
  field_simp
  ring

/-- The expression for the drop with heat input vanishes at xs = 0, the start of the withdrawal. -/
theorem heated_drop_starts_at_zero (Ls cs qs Gs : ℝ) (hLs : 0 < Ls) (hcs : 0 < cs) (hqs : 0 < qs) (hGs : 0 < Gs) :
    Ls * qs / Gs * (1 - exp ((-Gs) * 0 / (cs * qs))) = 0 := by
  norm_num

/-- Along the saturation curve psat = pa·exp(−(Ls/Rq)(1/y − 1/Ta)), the temperature derivative of the vapour's specific volume vs + Rq·y/psat is (Rq/psat)(1 − Ls/(Rq·y)). -/
theorem temperature_derivative_of_vapour_volume (Ls y Rq vs Ta pa psat : ℝ) (hLs : 0 < Ls) (hy : 0 < y) (hRq : 0 < Rq) (hvs : 0 < vs)
    (hTa : 0 < Ta) (hpa : 0 < pa) (epsat : psat = pa * exp ((-(Ls / Rq)) * (1 / y - 1 / Ta))) :
    deriv (fun y ↦ vs + Rq * y / (pa * exp ((-(Ls / Rq)) * (1 / y - 1 / Ta)))) y = Rq / psat * (1 - Ls / (Rq * y)) := by
  subst epsat
  have hder : HasDerivAt (fun y ↦ vs + Rq * y / (pa * exp ((-(Ls / Rq)) * (1 / y - 1 / Ta)))) _ y :=
    (((hasDerivAt_id' _).const_mul Rq).fun_div (((((hasDerivAt_const _ 1).fun_div (hasDerivAt_id' _) (by positivity)).sub_const (1 / Ta)).const_mul (-(Ls / Rq))).exp.const_mul pa) (by positivity)).const_add vs
  rw [hder.deriv]
  field_simp
  ring

end SelfCoolingOfALiquefiedGas
